import Mathlib

/-!
# Forty-five-degree current spreading in a stripe cell

In a planar power MOSFET, current enters an ohmic drift layer of uniform resistivity through a stripe-shaped opening of full width a. The cell pitch is P > a, and t ≥ (P − a)/2 is the layer thickness below the opening. The current region widens at forty-five degrees on both sides, to a + 2·y at depth y below the opening, until it fills the cell. With the potential taken to depend on depth alone, the specific resistance divided by the resistivity is the equivalent thickness P/2 · log(P/a) + t − (P − a)/2.

For the flow in the spreading zone, x is the lateral position measured from the centre of the opening. The lateral and downward current densities, divided by the cell current per unit stripe length, are 2·x/(a + 2·y)² and 1/(a + 2·y).
-/

open Real

namespace FortyFiveDegreeCurrentSpreadingIn

/-- The derivative of the equivalent thickness with respect to the opening width, at fixed pitch and layer thickness, is −(P/a − 1)/2. -/
theorem deriv_equivalent_thickness_wrt_opening (a P t : ℝ) (ha : 0 < a) (hP : 0 < P) (ht : 0 < t) :
    deriv (fun a ↦ P / 2 * log (P / a) + t - (P - a) / 2) a = (-(P / a - 1)) / 2 := by
  have hder : HasDerivAt (fun a ↦ P / 2 * log (P / a) + t - (P - a) / 2) _ a :=
    (((((hasDerivAt_const _ P).fun_div (hasDerivAt_id' _) (by positivity)).log (by positivity)).const_mul (P / 2)).add_const t).fun_sub (((hasDerivAt_id' _).const_sub P).div_const 2)
  rw [hder.deriv]
  field_simp
  ring

/-- The derivative of the equivalent thickness with respect to the cell pitch, at fixed opening width and layer thickness, is half the logarithm of P/a. -/
theorem deriv_equivalent_thickness_wrt_pitch (a P t : ℝ) (ha : 0 < a) (hP : 0 < P) (ht : 0 < t) :
    deriv (fun P ↦ P / 2 * log (P / a) + t - (P - a) / 2) P = log (P / a) / 2 := by
  have hder : HasDerivAt (fun P ↦ P / 2 * log (P / a) + t - (P - a) / 2) _ P :=
    ((((hasDerivAt_id' _).div_const 2).fun_mul (((hasDerivAt_id' _).div_const a).log (by positivity))).add_const t).fun_sub (((hasDerivAt_id' _).sub_const a).div_const 2)
  rw [hder.deriv]
  field_simp
  ring

/-- The current density with lateral part 2·x/(a + 2·y)² and downward part 1/(a + 2·y) has zero divergence. -/
theorem spreading_flow_divergence_eq_zero (a y x : ℝ) (ha : 0 < a) (hy : 0 < y) :
    deriv (fun x ↦ 2 * x / (a + 2 * y) ^ 2) x + deriv (fun y ↦ 1 / (a + 2 * y)) y = 0 := by
  have hder1 : HasDerivAt (fun x ↦ 2 * x / (a + 2 * y) ^ 2) _ x :=
    ((hasDerivAt_id' _).const_mul 2).div_const ((a + 2 * y) ^ 2)
  have hder2 : HasDerivAt (fun y ↦ 1 / (a + 2 * y)) _ y :=
    (hasDerivAt_const _ 1).fun_div (((hasDerivAt_id' _).const_mul 2).const_add a) (by positivity)
  rw [hder1.deriv, hder2.deriv]
  ring

end FortyFiveDegreeCurrentSpreadingIn
